import Mathlib

/-!
# Diagonal terms of the KLI exchange potential for two real orbitals and their mixtures

Consider one spin channel of a Kohn–Sham determinant with a local exchange potential v and the Fock exchange operator K (minus sign included). Let Δ = v − K, with matrix elements Δᵢⱼ = ⟨φᵢ|Δ|φⱼ⟩ between orthonormal occupied orbitals. The Krieger–Li–Iafrate (KLI) equation adds to the Slater potential the diagonal sum Σᵢ |φᵢ|² Δᵢᵢ divided by the spin density.

Take two real occupied orbitals φ₁ and φ₂, and hold v fixed. The real numbers f1 and f2 are the values of φ₁ and φ₂ at one point, and d11, d22 and d12 are Δ₁₁, Δ₂₂ and Δ₁₂ = Δ₂₁. The mixed orbitals (φ₁ ± φ₂)/√2 have the diagonal elements (Δ₁₁ + Δ₂₂)/2 ± Δ₁₂, which are taken as given. The theorems are algebraic identities for the pair's contribution to the diagonal sum before and after mixing.
-/

open Real

namespace DiagonalTermsOfTheKliExchange

/-- The contribution Δ₁₁φ₁² + Δ₂₂φ₂² of two real orbitals to the diagonal sum equals ½(Δ₁₁ + Δ₂₂)(φ₁² + φ₂²) + ½(Δ₁₁ − Δ₂₂)(φ₁² − φ₂²). -/
theorem diagonal_sum_of_orbital_pair_in_sum_and_difference_form (f1 f2 d11 d22 : ℝ) :
    d11 * f1 ^ 2 + d22 * f2 ^ 2 = (d11 + d22) * (f1 ^ 2 + f2 ^ 2) / 2 + (d11 - d22) * (f1 ^ 2 - f2 ^ 2) / 2 := by
  ring

/-- The squares of the mixed orbitals (φ₁ ± φ₂)/√2, weighted with their diagonal elements ½(Δ₁₁ + Δ₂₂) ± Δ₁₂, add up to ½(Δ₁₁ + Δ₂₂)(φ₁² + φ₂²) + 2Δ₁₂φ₁φ₂. -/
theorem diagonal_sum_of_mixed_pair_in_terms_of_original_orbitals (f1 f2 d11 d22 d12 : ℝ) :
    ((d11 + d22) / 2 + d12) * (f1 + f2) ^ 2 / 2 + ((d11 + d22) / 2 - d12) * (f1 - f2) ^ 2 / 2 = (d11 + d22) * (f1 ^ 2 + f2 ^ 2) / 2 + 2 * d12 * f1 * f2 := by
  ring

end DiagonalTermsOfTheKliExchange
